import Mathlib

/-!
# Error propagation for the refresh time of a DRAM bank

A DRAM bank is blocked for a time t_A by each access and t_RFC by each refresh. With a full queue, its long-run access rate is r = a − b·f, where f is the refresh frequency, a = 1/t_A and b = t_RFC/t_A, so t_RFC = b/a. The line is fitted by least squares to rates with independent errors of standard deviation σ.

In the theorems, aa is the intercept a, bb is b (minus the slope), tt is t_RFC, nn is the number n of data points, ff is their mean refresh frequency f̄, and SS is S = Σ(fᵢ − f̄)². All are assumed positive.

Taken as given are the fit's Var(b) = σ²/S, Var(a) = σ²(1/n + f̄²/S), Cov(a, b) = σ²f̄/S, and the first-order propagation formula Var(t_RFC) = [Var(b) + t_RFC²·Var(a) − 2·t_RFC·Cov(a, b)]/a².
-/

open Real

namespace ErrorPropagationForTheRefreshTime

/-- At fixed b, the derivative of the refresh time t_RFC = b/a with respect to the intercept a is −t_RFC/a. -/
theorem refresh_time_deriv_wrt_intercept (aa bb : ℝ) (haa : 0 < aa) (hbb : 0 < bb) :
    deriv (fun aa ↦ bb / aa) aa = (-(bb / aa)) / aa := by
  have hder : HasDerivAt (fun aa ↦ bb / aa) _ aa :=
    (hasDerivAt_const _ bb).fun_div (hasDerivAt_id' _) (by positivity)
  rw [hder.deriv]
  ring

/-- In the first-order expression for a²·Var(t_RFC)/σ², with the fit's variances and covariance inserted, the terms in 1/S combine into a square. The expression equals t_RFC²/n + (1 − t_RFC·f̄)²/S. -/
theorem refresh_time_variance_terms_combine_into_square (tt ff SS nn : ℝ) (htt : 0 < tt) (hff : 0 < ff) (hSS : 0 < SS) (hnn : 0 < nn) :
    1 / SS + tt ^ 2 * (1 / nn + ff ^ 2 / SS) - 2 * tt * ff / SS = tt ^ 2 / nn + (1 - tt * ff) ^ 2 / SS := by
  ring

end ErrorPropagationForTheRefreshTime
